import Mathlib

/-!
# Effective spin concentration and exciton splitting in a three-site model

Separate cells of three cation sites are filled at random; c is the probability that a site carries a magnetic ion of spin 5/2. In the triangle all sites are neighbours, in the chain the two end sites are not. Neighbouring ions couple antiferromagnetically, and each cluster is locked in its ground state: total spin 0 for a pair, 1/2 for a full triangle, 5/2 for a full chain. The effective spin fraction is the saturated spin divided by that of equally many free ions.

For the heavy-hole exciton, E0 is the energy without exchange between carriers and ions, and w is the mean ion spin per cation site, counted positive opposite to the field. The exchange energies of the conduction and valence bands are p and q, both taken as positive here. Exchange acts to first order, and the carriers' own Zeeman energy is left out.
-/

open Real

namespace EffectiveSpinConcentrationAndExcitonSplitting

/-- In the triangle, the probability (1 − c)² of a single ion plus 1/15 of the probability c² of a closed triple equals 1 − 2c + 16c²/15. -/
theorem triangle_spin_fraction_from_cluster_probabilities (c : ℝ) (hc : 0 < c) :
    (1 - c) ^ 2 + c ^ 2 / 15 = 1 - 2 * c + 16 * c ^ 2 / 15 := by
  ring

/-- In the chain, the probability (1 − c)(3 − c)/3 of a single ion plus 1/3 of the probability c² of an open triple equals 1 − 4c/3 + 2c²/3. -/
theorem chain_spin_fraction_from_cluster_probabilities (c : ℝ) (hc : 0 < c) :
    (1 - c) * (3 - c) / 3 + c ^ 2 / 3 = 1 - 4 * c / 3 + 2 * c ^ 2 / 3 := by
  ring

/-- The ground-state spin of the triangle, averaged over its occupations and divided by the free-ion mean 3c · 5/2, is 1 − 2c + 16c²/15. -/
theorem triangle_spin_fraction_from_occupations (c : ℝ) (hc : 0 < c) :
    (3 * c * (1 - c) ^ 2 * 5 / 2 + c ^ 3 / 2) / (3 * c * 5 / 2) = 1 - 2 * c + 16 * c ^ 2 / 15 := by
  field_simp
  ring

/-- The ground-state spin of the chain, averaged over its occupations and divided by the free-ion mean 3c · 5/2, is 1 − 4c/3 + 2c²/3. Two ions at the ends with an empty middle site count as two single ions. -/
theorem chain_spin_fraction_from_occupations (c : ℝ) (hc : 0 < c) :
    (3 * c * (1 - c) ^ 2 * 5 / 2 + c ^ 2 * (1 - c) * 5 + c ^ 3 * 5 / 2) / (3 * c * 5 / 2) = 1 - 4 * c / 3 + 2 * c ^ 2 / 3 := by
  field_simp
  ring

/-- The energy of the σ⁻ transition, E0 + pw/2 − qw/2, minus that of the σ⁺ transition, E0 − pw/2 + qw/2, is (p − q)w. -/
theorem exciton_splitting_eq_exchange_difference_mul_spin (w p q E0 : ℝ) (hw : 0 < w) (hp : 0 < p) (hq : 0 < q) (hE0 : 0 < E0) :
    E0 + p * w / 2 - q * w / 2 - (E0 - p * w / 2 + q * w / 2) = (p - q) * w := by
  ring

end EffectiveSpinConcentrationAndExcitonSplitting
